import Mathlib

/-!
# Four-point probe with penetrating current tips

A homogeneous, isotropic, ohmic sample of resistivity ρ fills the half-space of depth z > 0, with an insulating surface. Four collinear tips have spacing s. The outer two, perpendicular lines of zero radius reaching depth p, inject and withdraw a steady current I uniformly along their length. The inner two read the undisturbed potential.

Let r be the distance from a current tip's axis. A point source on this axis at depth b has a potential proportional to 1/√(r² + (z − b)²), and an image of equal sign and strength at −b. Summing sources and images gives one tip's potential, taken as given here:
φ(r, z) = ρI[arsinh((p + z)/r) + arsinh((p − z)/r)]/(4πp).
By superposition, the voltage sensed at depth z is V = 2[φ(s, z) − φ(2s, z)]. The apparent resistivity is ρ_app = 2πsV/I. Below, φ and V appear divided by ρI.
-/

open Real

namespace FourPointProbeWithPenetratingCurrent

/-- At the surface z = 0, the z derivative of the inverse distance from a point source at depth b is b/(r² + b²)^(3/2). -/
theorem source_inverse_distance_depth_derivative_at_surface (r b : ℝ) (hr : 0 < r) (hb : 0 < b) (hne : √(r ^ 2 + (0 - b) ^ 2) ≠ 0) :
    deriv (fun z ↦ 1 / √(r ^ 2 + (z - b) ^ 2)) 0 = b / (√(r ^ 2 + b ^ 2)) ^ 3 := by
  have hder : HasDerivAt (fun z ↦ 1 / √(r ^ 2 + (z - b) ^ 2)) _ 0 :=
    (hasDerivAt_const _ 1).fun_div (((((hasDerivAt_id' _).sub_const b).fun_pow 2).const_add (r ^ 2)).sqrt (by positivity)) (by positivity)
  rw [hder.deriv]
  ring

/-- At the surface z = 0, the z derivative of the inverse distance from the image at −b is −b/(r² + b²)^(3/2), the negative of the value for the source. -/
theorem image_inverse_distance_depth_derivative_at_surface (r b : ℝ) (hr : 0 < r) (hb : 0 < b) (hne : √(r ^ 2 + (0 + b) ^ 2) ≠ 0) :
    deriv (fun z ↦ 1 / √(r ^ 2 + (z + b) ^ 2)) 0 = (-b) / (√(r ^ 2 + b ^ 2)) ^ 3 := by
  have hder : HasDerivAt (fun z ↦ 1 / √(r ^ 2 + (z + b) ^ 2)) _ 0 :=
    (hasDerivAt_const _ 1).fun_div (((((hasDerivAt_id' _).add_const b).fun_pow 2).const_add (r ^ 2)).sqrt (by positivity)) (by positivity)
  rw [hder.deriv]
  ring

/-- At z = 0, the expression for one current tip's potential reduces to φ(r, 0)/(ρI) = arsinh(p/r)/(2πp). -/
theorem tip_potential_at_surface (r p : ℝ) (hr : 0 < r) (hp : 0 < p) :
    (arsinh ((p + 0) / r) + arsinh ((p - 0) / r)) / (4 * π * p) = arsinh (p / r) / (2 * π * p) := by
  ring

/-- For sensing at the surface, the voltage V = 2[φ(s, 0) − φ(2s, 0)] reduces to V/(ρI) = [arsinh(p/s) − arsinh(p/(2s))]/(πp). -/
theorem probe_voltage_for_surface_sensing (p s : ℝ) (hp : 0 < p) (hs : 0 < s) :
    2 * ((arsinh ((p + 0) / s) + arsinh ((p - 0) / s)) / (4 * π * p) - (arsinh ((p + 0) / (2 * s)) + arsinh ((p - 0) / (2 * s))) / (4 * π * p)) = (arsinh (p / s) - arsinh (p / (2 * s))) / (π * p) := by
  ring

/-- For sensing at depth z = p, the ratio ρ_app/ρ = 4πs[φ(s, p) − φ(2s, p)]/(ρI) equals F(2p/s), where F(u) = 2[arsinh u − arsinh(u/2)]/u. -/
theorem apparent_resistivity_ratio_for_sensing_at_tip_depth (p s : ℝ) (hp : 0 < p) (hs : 0 < s) :
    4 * π * s * ((arsinh ((p + p) / s) + arsinh ((p - p) / s)) / (4 * π * p) - (arsinh ((p + p) / (2 * s)) + arsinh ((p - p) / (2 * s))) / (4 * π * p)) = 2 * (arsinh (2 * p / s) - arsinh (2 * p / s / 2)) / (2 * p / s) := by
  field_simp
  ring

end FourPointProbeWithPenetratingCurrent
